import Mathlib

/-!
# Capillary filling of a thin gap: front speed and temperature dependence

Water enters an evacuated, rigid gap of uniform thickness g from one open edge. The flow is laminar, without slip or inertia, and the liquid stays continuous. Only capillary pressure drives it; the pressures of the outside water and of gas ahead of the front are neglected. Both faces have the same constant contact angle below 90°, with cosine c1. The liquid has viscosity eta and surface tension gam. At time t after entry begins, the front is at depth √(g·gam·c1·t/(3·eta)).

For the temperature dependence, T is the absolute temperature and T1 a reference temperature. Relative to its value at T1, the viscosity is exp(b·(1/T − 1/T1)) and the surface tension is 1 + q·(T1 − T). Here b is the activation energy of the viscosity divided by the gas constant, and q is the decrease of surface tension per kelvin divided by the surface tension at T1.
-/

open Real

namespace CapillaryFillingOfAThinGap

/-- The time derivative of the front's depth equals the mean velocity of laminar flow between the faces, driven by the capillary pressure 2·gam·c1/g over that depth. -/
theorem front_speed_eq_mean_flow_velocity (g eta t gam c1 : ℝ) (hg : 0 < g) (heta : 0 < eta) (ht : 0 < t) (hgam : 0 < gam)
    (hc1 : 0 < c1) :
    deriv (fun t ↦ √(g * gam * c1 * t / (3 * eta))) t = g ^ 2 * (2 * gam * c1 / g) / (12 * eta * √(g * gam * c1 * t / (3 * eta))) := by
  have hder : HasDerivAt (fun t ↦ √(g * gam * c1 * t / (3 * eta))) _ t :=
    (((hasDerivAt_id' _).const_mul (g * gam * c1)).div_const (3 * eta)).sqrt (by positivity)
  rw [hder.deriv]
  field_simp
  ring

/-- At fixed time, gap thickness and contact angle, the derivative with respect to T of the logarithm of the depth at T divided by the depth at T1 is half the difference between b/T² and q/(1 + q·(T1 − T)). These two terms are the relative decreases per kelvin of viscosity and surface tension. -/
theorem temperature_derivative_of_log_depth_ratio (T T1 b q : ℝ) (hT : 0 < T) (hT1 : 0 < T1) (hb : 0 < b) (hq : 0 < q)
    (hne : 1 + q * (T1 - T) ≠ 0) :
    deriv (fun T ↦ log ((1 + q * (T1 - T)) / exp (b * (1 / T - 1 / T1))) / 2) T = (b / T ^ 2 - q / (1 + q * (T1 - T))) / 2 := by
  have hder : HasDerivAt (fun T ↦ log ((1 + q * (T1 - T)) / exp (b * (1 / T - 1 / T1))) / 2) _ T :=
    ((((((hasDerivAt_id' _).const_sub T1).const_mul q).const_add 1).fun_div ((((hasDerivAt_const _ 1).fun_div (hasDerivAt_id' _) (by positivity)).sub_const (1 / T1)).const_mul b).exp (by positivity)).log (by positivity)).div_const 2
  rw [hder.deriv]
  field_simp
  ring

end CapillaryFillingOfAThinGap
